import Mathlib

/-!
# Phase and emitted field of a molecular line excited by a chirped pulse

A linearly chirped pulse with phase ws·t + a·t²/2 drives a two-level transition in an optically thin gas slab, without relaxation. Here t is retarded time, ws the starting angular frequency, a the sweep rate of the angular frequency, and w0 (w in the last theorem) the line's angular frequency. Resonance occurs at time (w0 − ws)/a.

After the pulse the polarization is m1·n1·Cc·cos(w·t − ph), where m1 is the transition dipole moment, n1 the initial population difference per unit volume, Cc the coherence (twice the modulus of the product of the two state amplitudes), and ph its phase. The forward emitted field is taken as −L1/(2·ee) times the polarization's time derivative, where L1 is the slab length and ee = ε₀c, the vacuum permittivity times the speed of light. All quantities except ph are assumed positive.
-/

open Real

namespace PhaseAndEmittedFieldOfA

/-- The pulse phase minus the line's phase w0·t equals a/2 times the square of the time measured from resonance, t − (w0 − ws)/a, minus the constant phase (w0 − ws)²/(2a). -/
theorem chirp_phase_relative_to_line_completed_square (a w0 ws t : ℝ) (ha : 0 < a) (hw0 : 0 < w0) (hws : 0 < ws) (ht : 0 < t) :
    ws * t + a * t ^ 2 / 2 - w0 * t = a * (t - (w0 - ws) / a) ^ 2 / 2 - (w0 - ws) ^ 2 / (2 * a) := by
  field_simp
  ring

/-- The derivative of the phase (w0 − ws)²/(2a) with respect to the line's angular frequency w0 equals (w0 − ws)/a, the time at which the sweep reaches the line. -/
theorem quadratic_phase_slope_eq_resonance_time (a w0 ws : ℝ) (ha : 0 < a) (hw0 : 0 < w0) (hws : 0 < ws) :
    deriv (fun w0 ↦ (w0 - ws) ^ 2 / (2 * a)) w0 = (w0 - ws) / a := by
  have hder : HasDerivAt (fun w0 ↦ (w0 - ws) ^ 2 / (2 * a)) _ w0 :=
    (((hasDerivAt_id' _).sub_const ws).fun_pow 2).div_const (2 * a)
  rw [hder.deriv]
  ring

/-- The emitted field, −L1/(2·ee) times the time derivative of the polarization m1·n1·Cc·cos(w·t − ph), equals sin(w·t − ph) times the amplitude w·L1·m1·n1·Cc/(2·ee). -/
theorem emitted_field_of_oscillating_polarization (t w Cc L1 m1 n1 ee ph : ℝ) (ht : 0 < t) (hw : 0 < w) (hCc : 0 < Cc) (hL1 : 0 < L1)
    (hm1 : 0 < m1) (hn1 : 0 < n1) (hee : 0 < ee) :
    (-L1) / (2 * ee) * deriv (fun t ↦ m1 * n1 * Cc * cos (w * t - ph)) t = w * L1 / (2 * ee) * m1 * n1 * Cc * sin (w * t - ph) := by
  have hder : HasDerivAt (fun t ↦ m1 * n1 * Cc * cos (w * t - ph)) _ t :=
    (((hasDerivAt_id' _).const_mul w).sub_const ph).cos.const_mul (m1 * n1 * Cc)
  rw [hder.deriv]
  ring

end PhaseAndEmittedFieldOfA
